import Mathlib

/-!
# Lowering of the glass transition of a polymer by absorbed water

A homogeneous polymer–water mixture passes through its glass transition at fixed pressure and composition. Each component has an upper (rubbery or liquid) and a glassy entropy branch. The premises are ideal mixing with the same mixing entropy on both branches, temperature-independent heat-capacity steps, and equal entropy of the two branches at the glass transition.

w is the mass fraction of water in the mixture and T the absolute temperature. a and b are the heat-capacity steps per unit mass (upper minus glassy branch) of polymer and water, and Tp and Tw are the glass transition temperatures of dry polymer and pure water. Further, k = b/a and L = ln(Tp/Tw). With Tg the glass transition temperature of the mixture, fw = ln(Tp/Tg) = k·L·w/(1 + (k − 1)·w).
-/

open Real

namespace LoweringOfTheGlassTransitionOf

/-- The specific entropy difference between the upper and glassy branches of the mixture has the temperature derivative ((1 − w)·a + w·b)/T, which is the mass-weighted heat-capacity step divided by temperature. -/
theorem deriv_branch_entropy_difference_wrt_temperature (w a b T Tp Tw : ℝ) (hw : 0 < w) (ha : 0 < a) (hb : 0 < b) (hT : 0 < T) (hTp : 0 < Tp)
    (hTw : 0 < Tw) :
    deriv (fun T ↦ (1 - w) * a * log (T / Tp) + w * b * log (T / Tw)) T = ((1 - w) * a + w * b) / T := by
  have hder : HasDerivAt (fun T ↦ (1 - w) * a * log (T / Tp) + w * b * log (T / Tw)) _ T :=
    ((((hasDerivAt_id' _).div_const Tp).log (by positivity)).const_mul ((1 - w) * a)).fun_add ((((hasDerivAt_id' _).div_const Tw).log (by positivity)).const_mul (w * b))
  rw [hder.deriv]
  field_simp

/-- With ln(Tp/Tg) = k·L·w/(1 + (k − 1)·w), the polymer's and the water's contributions to the entropy difference between the branches balance. Both are expressed here in units of the polymer's heat-capacity step. -/
theorem closed_form_satisfies_entropy_continuity (w k L : ℝ) (hw : 0 < w) (hk : 0 < k) (hL : 0 < L) (hne : 1 + (k - 1) * w ≠ 0) :
    (1 - w) * k * L * w / (1 + (k - 1) * w) = w * k * (L - k * L * w / (1 + (k - 1) * w)) := by
  grind

/-- The logarithm ln(Tp/Tg), as given by the closed form, has the derivative k·L/(1 + (k − 1)·w)² with respect to the mass fraction of water. -/
theorem deriv_log_glass_transition_ratio_wrt_water_fraction (w k L : ℝ) (hw : 0 < w) (hk : 0 < k) (hL : 0 < L) (hne : 1 + (k - 1) * w ≠ 0)
    (hne1 : (1 + (k - 1) * w) ^ 2 ≠ 0) :
    deriv (fun w ↦ k * L * w / (1 + (k - 1) * w)) w = k * L / (1 + (k - 1) * w) ^ 2 := by
  have hder : HasDerivAt (fun w ↦ k * L * w / (1 + (k - 1) * w)) _ w :=
    ((hasDerivAt_id' _).const_mul (k * L)).fun_div (((hasDerivAt_id' _).const_mul (k - 1)).const_add 1) hne
  rw [hder.deriv]
  ring

/-- At zero water content, the closed form of the mixture's glass transition temperature has the slope −(b/a)·Tp·ln(Tp/Tw) with respect to the mass fraction of water. -/
theorem initial_slope_of_glass_transition_temperature (a b Tp Tw : ℝ) (ha : 0 < a) (hb : 0 < b) (hTp : 0 < Tp) (hTw : 0 < Tw)
    (hne : 1 + (b / a - 1) * 0 ≠ 0) :
    deriv (fun w ↦ Tp * exp ((-(b / a)) * log (Tp / Tw) * w / (1 + (b / a - 1) * w))) 0 = (-(b / a)) * Tp * log (Tp / Tw) := by
  have hder : HasDerivAt (fun w ↦ Tp * exp ((-(b / a)) * log (Tp / Tw) * w / (1 + (b / a - 1) * w))) _ 0 :=
    (((hasDerivAt_id' _).const_mul ((-(b / a)) * log (Tp / Tw))).fun_div (((hasDerivAt_id' _).const_mul (b / a - 1)).const_add 1) (by positivity)).exp.const_mul Tp
  rw [hder.deriv]
  simp
  ring

/-- The linear term k·L·w minus the full logarithm ln(Tp/Tg) equals k·L·(k − 1)·w²/(1 + (k − 1)·w). -/
theorem linear_term_sub_log_glass_transition_ratio (w k L fw : ℝ) (hw : 0 < w) (hk : 0 < k) (hL : 0 < L) (hne : 1 + (k - 1) * w ≠ 0)
    (efw : fw = k * L * w / (1 + (k - 1) * w)) :
    k * L * w - fw = k * L * (k - 1) * w ^ 2 / (1 + (k - 1) * w) := by
  subst efw
  grind

end LoweringOfTheGlassTransitionOf
